import Mathlib

/-!
# Feenberg scaling of a ground-state perturbation series

Feenberg scaling divides H₀ by s, keeping the Hamiltonian H = H₀ + V fixed. With unscaled ground-state perturbation energies E₂, E₃ and r = E₃/E₂, the scaled second- and third-order energies in units of E₂ are s and third = s²r + (1−s)s. Their sum is S/E₂. Define F = E₂/(1−r) and x = s(1−r).

For one excited state with coupling v and gap Δ, including first-order shifts, g = v/Δ. The series has convergence radius 1/q and branch-point angle θ, where q cos θ = 1−x and q sin θ = 2gx; y denotes 1/x.

For two mutually uncoupled excited states, w and 1−w are their shares of E₂, and ra and rc their individual ratios of third- to second-order energy. L is the second-order energy computed with gaps that include first-order shifts.
-/

open Real

namespace FeenbergScalingOfAGroundState

/-- For positive s and r, the derivative with respect to s of the sum of the scaled second- and third-order energies is 2/s times the scaled third-order energy, all in units of E₂. -/
theorem derivative_of_scaled_sum_in_terms_of_third_order (s r third : ℝ) (hs : 0 < s) (hr : 0 < r) (ethird : third = s ^ 2 * r + (1 - s) * s) :
    deriv (fun s ↦ s + (s ^ 2 * r + (1 - s) * s)) s = 2 * third / s := by
  subst ethird
  have hder : HasDerivAt (fun s ↦ s + (s ^ 2 * r + (1 - s) * s)) _ s :=
    (hasDerivAt_id' _).fun_add ((((hasDerivAt_id' _).fun_pow 2).mul_const r).fun_add (((hasDerivAt_id' _).const_sub 1).fun_mul (hasDerivAt_id' _)))
  rw [hder.deriv]
  field_simp
  ring

/-- For r > 0 and r ≠ 1, the scaled third-order energy vanishes at s = 1/(1 − r). -/
theorem third_order_vanishes_at_feenberg_scale (r : ℝ) (hr : 0 < r) (hne : 1 - r ≠ 0) :
    1 + ((1 / (1 - r)) ^ 2 * r + (1 - 1 / (1 - r)) * (1 / (1 - r))) = 1 := by
  field_simp
  ring

/-- For r > 0 and r ≠ 1, the scaled second- and third-order energies at s = 1/(1 − r) add up to 1/(1 − r) in units of E₂, that is, S = F. -/
theorem scaled_sum_at_feenberg_scale (r : ℝ) (hr : 0 < r) (hne : 1 - r ≠ 0) :
    1 / (1 - r) + ((1 / (1 - r)) ^ 2 * r + (1 - 1 / (1 - r)) * (1 / (1 - r))) = 1 / (1 - r) := by
  field_simp
  ring

/-- For positive s and r, the square of the scaled second-order energy divided by the scaled second-order minus third-order energy is 1/(1 − r) in units of E₂, independent of s. The denominators are assumed nonzero. -/
theorem feenberg_energy_invariant_under_scaling (s r third : ℝ) (hs : 0 < s) (hr : 0 < r) (hne : s - third ≠ 0) (hne1 : 1 - r ≠ 0)
    (ethird : third = s ^ 2 * r + (1 - s) * s) :
    s ^ 2 / (s - third) = 1 / (1 - r) := by
  subst ethird
  grind

/-- For positive x and r with r ≠ 1, the scale s = x/(1 − r) gives S/E₂ = x(2 − x)/(1 − r), that is, S = Fx(2 − x). -/
theorem scaled_sum_is_parabola_in_relative_scale (x r : ℝ) (hx : 0 < x) (hr : 0 < r) (hne : 1 - r ≠ 0) :
    x / (1 - r) + ((x / (1 - r)) ^ 2 * r + (1 - x / (1 - r)) * (x / (1 - r))) = x * (2 - x) / (1 - r) := by
  field_simp
  ring

/-- For r > 0 and r ≠ 1, the difference F − (E₂ + E₃) equals r²/(1 − r) in units of E₂. -/
theorem feenberg_energy_minus_unscaled_sum (r : ℝ) (hr : 0 < r) (hne : 1 - r ≠ 0) :
    1 / (1 - r) - 1 - r = r * r / (1 - r) := by
  field_simp
  ring

/-- For one excited state with g > 0, the squared inverse radius of convergence q² = (1 − x)² + 4g²x² equals 1 at x = 2/(1 + 4g²). -/
theorem q_squared_eq_one_at_convergence_boundary (g : ℝ) (hg : 0 < g) :
    (1 - 2 / (1 + 4 * g ^ 2)) ^ 2 + 4 * g ^ 2 * (2 / (1 + 4 * g ^ 2)) ^ 2 = 1 := by
  field_simp
  ring

/-- For one excited state with g > 0, q² equals 4g²/(1 + 4g²) at x = 1/(1 + 4g²). -/
theorem q_squared_at_half_the_boundary_scale (g : ℝ) (hg : 0 < g) :
    (1 - 1 / (1 + 4 * g ^ 2)) ^ 2 + 4 * g ^ 2 * (1 / (1 + 4 * g ^ 2)) ^ 2 = 4 * g ^ 2 / (1 + 4 * g ^ 2) := by
  field_simp
  ring

/-- For one excited state with g > 0, at x = 1/y with y > 0 the inverse radius of convergence satisfies y²q² = (y − 1)² + 4g². -/
theorem q_squared_in_terms_of_reciprocal_scale (g y : ℝ) (hg : 0 < g) (hy : 0 < y) :
    y ^ 2 * ((1 - 1 / y) ^ 2 + 4 * g ^ 2 * (1 / y) ^ 2) = (y - 1) ^ 2 + 4 * g ^ 2 := by
  field_simp

/-- For one excited state with g > 0, the derivative of the angle θ = arctan(2gx/(1 − x)) with respect to x is 2g at x = 0. -/
theorem branch_point_angle_slope_at_zero_scale (g : ℝ) (hg : 0 < g) :
    deriv (fun x ↦ arctan (2 * g * x / (1 - x))) 0 = 2 * g := by
  have hder : HasDerivAt (fun x ↦ arctan (2 * g * x / (1 - x))) _ 0 :=
    (((hasDerivAt_id' _).const_mul (2 * g)).fun_div ((hasDerivAt_id' _).const_sub 1) (by positivity)).arctan
  rw [hder.deriv]
  ring

/-- For two excited states, the ratio L/F, written as the product of L/E₂ = w/(1 − ra) + (1 − w)/(1 − rc) and 1 − r = 1 − w·ra − (1 − w)·rc, equals 1 + w(1 − w)(ra − rc)²/[(1 − ra)(1 − rc)]. Here w, ra and rc are positive, and ra and rc differ from 1. -/
theorem two_state_ratio_eq_one_plus_mismatch (w ra rc : ℝ) (hw : 0 < w) (hra : 0 < ra) (hrc : 0 < rc) (hne : 1 - ra ≠ 0)
    (hne1 : 1 - rc ≠ 0) (hne2 : (1 - ra) * (1 - rc) ≠ 0) :
    (w / (1 - ra) + (1 - w) / (1 - rc)) * (1 - w * ra - (1 - w) * rc) = 1 + w * (1 - w) * (ra - rc) ^ 2 / ((1 - ra) * (1 - rc)) := by
  field_simp
  ring

end FeenbergScalingOfAGroundState
